import Mathlib

/-!
# Silicon consumed in the reduction of WF₆ or MoF₆ by silicon

A hexafluoride MF₆ (M = W or Mo) is reduced completely by excess silicon to pure metal, and its fluorine leaves only as the ideal gases SiF₄ and SiF₂. Consider the batch 2 MF₆ + 3 Si → 2 M + 3 SiF₄, followed by SiF₄ + Si ⇌ 2 SiF₂. The real number j is the extent of the second reaction per two MF₆, physically between 0 and 3. The gas then holds 3 − j of SiF₄ and 2j of SiF₂, so 3 + j silicon atoms are consumed per two metal atoms. Both y and yj denote the mole fraction of SiF₂ among the two gases; in terms of j it is 2j/(3 + j). The reaction quotient of the second reaction is P·y²/(1 − y), where P is the total silicon fluoride pressure divided by 1 bar.
-/

open Real

namespace SiliconConsumedInTheReductionOf

/-- Together, 3 − j molecules of SiF₄ and 2j molecules of SiF₂ contain twelve fluorine atoms. -/
theorem fluorine_atoms_in_batch_eq_twelve (j : ℝ) (hj : 0 < j) :
    4 * (3 - j) + 2 * (2 * j) = 12 := by
  ring

/-- For j > 0, two minus the SiF₂ mole fraction 2j/(3 + j) equals 6/(3 + j). -/
theorem two_sub_sif2_fraction_in_terms_of_extent (j : ℝ) (hj : 0 < j) :
    2 - 2 * j / (3 + j) = 6 / (3 + j) := by
  field_simp
  ring

/-- For j > 0 and the SiF₂ mole fraction y = 2j/(3 + j), the expression 3/(2 − y) equals (3 + j)/2, the number of silicon atoms consumed per metal atom. -/
theorem three_div_two_sub_sif2_fraction_eq_silicon_per_metal (j : ℝ) (hj : 0 < j) (hne : 2 - 2 * j / (3 + j) ≠ 0) :
    3 / (2 - 2 * j / (3 + j)) = (3 + j) / 2 := by
  field_simp
  ring

/-- For j > 0, j ≠ 3 and the SiF₂ mole fraction yj = 2j/(3 + j), the factor yj²/(1 − yj) of the reaction quotient equals 4j²/(9 − j²). -/
theorem mole_fraction_quotient_in_terms_of_extent (j yj : ℝ) (hj : 0 < j) (hne : 1 - yj ≠ 0) (hne1 : 9 - j ^ 2 ≠ 0)
    (eyj : yj = 2 * j / (3 + j)) :
    yj ^ 2 / (1 - yj) = 4 * j ^ 2 / (9 - j ^ 2) := by
  subst eyj
  grind

/-- For y > 0 and y ≠ 2, the six fluorine atoms supplied per metal atom, divided by the mean number 4(1 − y) + 2y of fluorine atoms per gas molecule, give 3/(2 − y). -/
theorem six_div_mean_fluorine_count_eq_three_div_two_sub_sif2_fraction (y : ℝ) (hy : 0 < y) (hne : 4 * (1 - y) + 2 * y ≠ 0) (hne1 : 2 - y ≠ 0) :
    6 / (4 * (1 - y) + 2 * y) = 3 / (2 - y) := by
  grind

end SiliconConsumedInTheReductionOf
